import Mathlib

/-!
# Source of the second-order Fock term of a two-electron ion and its angular integrands

A nonrelativistic two-electron ion with fixed nuclear charge Zs has a singlet S state of energy Es (atomic units). The electrons lie at (x1, y1, z1) and (x2, y2, z2), at distances ra, rb from the nucleus and rab from each other; pot is the Coulomb potential energy. In the Fock expansion about ra = rb = 0, with ψ(0) = 1, p1 is the first-order term, and the second-order term's six-dimensional Laplacian equals the source 2·pot·p1 − 2·Es. This contains −Zs·src, where src = (ra+rb)(rab/(ra·rb) + 2/rab).

On the hypersphere ra²+rb² = 1, write cs = ra and sn = rb; the integration weight is cs²·sn². Let u be the cosine of the angle between the electron positions. For sn ≤ cs, the u-averages of 1/rab, u/rab, rab and u·rab are taken as given: 1/cs, sn/(3cs²), cs+sn²/(3cs) and −sn/3+sn³/(15cs²).
-/

open Real

namespace SourceOfTheSecondOrderFock

/-- With pot = −Zs/ra − Zs/rb + 1/rab, p1 = −Zs(ra + rb) + rab/2 and nonzero distances, the second-order source 2·pot·p1 − 2·Es equals Zs²(4 + 2ra/rb + 2rb/ra) + 1 − 2·Es − Zs·src. -/
theorem second_order_source_in_powers_of_nuclear_charge (x1 y1 z1 x2 y2 z2 Zs Es ra rab rb p1 pot src : ℝ) (hZs : 0 < Zs) (hne : ra ≠ 0)
    (hne1 : rb ≠ 0) (hne2 : rab ≠ 0) (hne3 : ra * rb ≠ 0)
    (era : ra = √(x1 ^ 2 + y1 ^ 2 + z1 ^ 2))
    (erab : rab = √((x1 - x2) ^ 2 + (y1 - y2) ^ 2 + (z1 - z2) ^ 2))
    (erb : rb = √(x2 ^ 2 + y2 ^ 2 + z2 ^ 2)) (ep1 : p1 = (-Zs) * (ra + rb) + rab / 2)
    (epot : pot = (-Zs) / ra - Zs / rb + 1 / rab)
    (esrc : src = (ra + rb) * (rab / (ra * rb) + 2 / rab)) :
    2 * pot * p1 - 2 * Es = Zs ^ 2 * (4 + 2 * ra / rb + 2 * rb / ra) + 1 - 2 * Es - Zs * src := by
  subst esrc epot ep1 erb erab era
  field_simp
  ring

/-- The u-average of src, written with the given averages of rab and 1/rab and multiplied by the weight cs²·sn², equals cs³·sn + 3cs²·sn² + 7cs·sn³/3 + sn⁴/3 for positive cs and sn. -/
theorem weighted_average_of_cross_term_as_polynomial (cs sn : ℝ) (hcs : 0 < cs) (hsn : 0 < sn) :
    cs ^ 2 * sn ^ 2 * (cs + sn) * ((cs + sn ^ 2 / (3 * cs)) / (cs * sn) + 2 / cs) = cs ^ 3 * sn + 3 * cs ^ 2 * sn ^ 2 + 7 * cs * sn ^ 3 / 3 + sn ^ 4 / 3 := by
  field_simp
  ring

/-- The u-average of src times the scalar product cs·sn·u of the electron positions, written with the given averages of u·rab and u/rab and multiplied by the weight cs²·sn², equals −cs³·sn³/3 + cs²·sn⁴/3 + 11cs·sn⁵/15 + sn⁶/15 for positive cs and sn. -/
theorem weighted_average_of_scalar_product_times_cross_term_as_polynomial (cs sn : ℝ) (hcs : 0 < cs) (hsn : 0 < sn) :
    cs ^ 3 * sn ^ 3 * (cs + sn) * (((-sn) / 3 + sn ^ 3 / (15 * cs ^ 2)) / (cs * sn) + 2 * sn / (3 * cs ^ 2)) = (-cs ^ 3) * sn ^ 3 / 3 + cs ^ 2 * sn ^ 4 / 3 + 11 * cs * sn ^ 5 / 15 + sn ^ 6 / 15 := by
  field_simp
  ring

end SourceOfTheSecondOrderFock
